import Mathlib

/-!
# Leakage of an access transistor under a negative wordline voltage

An n-channel access transistor holds a storage node at a fixed high level, with the bitline at 0 V and the unselected wordline at −x. The node's leakage is modelled as Ss·exp(−x/sa) + Sg·exp(x/sb), the sum of the subthreshold current and the gate-induced drain leakage. Ss and Sg are their magnitudes at x = 0, and sa and sb are their positive voltage scales. In the special case sb = 4·sa, the substitution u = exp(x/sb) turns the leakage into Ss/u⁴ + Sg·u.

The stationary point of the leakage has the sign of ln(sb·Ss/(sa·Sg)). With Ss = I₀·exp(−Vs/sa), where Vs is the threshold voltage and I₀ the value of the subthreshold law at threshold, this logarithm becomes ln(sb·Jr/sa) − Vs/sa, where Jr = I₀/Sg. Temperature is assumed to enter only through sa, which is proportional to it.
-/

open Real

namespace LeakageOfAnAccessTransistorUnder

/-- For x > 0, the derivative of the total leakage with respect to the magnitude x of the negative wordline voltage is (Sg/sb)·exp(x/sb) − (Ss/sa)·exp(−x/sa). -/
theorem leakage_deriv_wrt_wordline_bias (x sa sb Ss Sg : ℝ) (hx : 0 < x) (hsa : 0 < sa) (hsb : 0 < sb) (hSs : 0 < Ss)
    (hSg : 0 < Sg) :
    deriv (fun x ↦ Ss * exp ((-x) / sa) + Sg * exp (x / sb)) x = Sg / sb * exp (x / sb) - Ss / sa * exp ((-x) / sa) := by
  have hder : HasDerivAt (fun x ↦ Ss * exp ((-x) / sa) + Sg * exp (x / sb)) _ x :=
    (((hasDerivAt_id' _).fun_neg.div_const sa).exp.const_mul Ss).fun_add (((hasDerivAt_id' _).div_const sb).exp.const_mul Sg)
  rw [hder.deriv]
  ring

/-- For u > 0, the quantity 1 − 1/u⁴, which for sb = 4·sa is the fractional drop of the subthreshold current from its value at x = 0, factors as (u − 1)(1/u + 1/u² + 1/u³ + 1/u⁴). -/
theorem fractional_subthreshold_drop_factorization (u : ℝ) (hu : 0 < u) :
    1 - 1 / u ^ 4 = (u - 1) * (1 / u + 1 / u ^ 2 + 1 / u ^ 3 + 1 / u ^ 4) := by
  field_simp
  ring

/-- With sb, Jr and the threshold voltage Vs held fixed, the derivative of ln(sb·Jr/sa) − Vs/sa with respect to the subthreshold voltage scale sa is (Vs − sa)/sa². -/
theorem stationary_point_log_deriv_wrt_subthreshold_scale (sa sb Vs Jr : ℝ) (hsa : 0 < sa) (hsb : 0 < sb) (hVs : 0 < Vs) (hJr : 0 < Jr) :
    deriv (fun sa ↦ log (sb * Jr / sa) - Vs / sa) sa = (Vs - sa) / sa ^ 2 := by
  have hder : HasDerivAt (fun sa ↦ log (sb * Jr / sa) - Vs / sa) _ sa :=
    (((hasDerivAt_const _ (sb * Jr)).fun_div (hasDerivAt_id' _) (by positivity)).log (by positivity)).fun_sub ((hasDerivAt_const _ Vs).fun_div (hasDerivAt_id' _) (by positivity))
  rw [hder.deriv]
  field_simp
  ring

end LeakageOfAnAccessTransistorUnder
